import Mathlib

/-!
# Constraint counting in the SiO₂–Si₃N₄ network

The network consists of SiO₂ and SiN₄/₃ units, and f is the fraction of silicon assigned to the nitride. Each Si bonds to four anions, each O to two Si, and each N, which is pyramidal, to three Si. Restoring forces act on all bond lengths and on the angles at Si and N, but not at O. Each bond counts as one constraint. An Si or N atom with r bonds is taken to add 2r − 3 independent angular constraints.

The following counts are per silicon atom: nO = 2(1 − f) oxygen atoms, nN = 4f/3 nitrogen atoms, nat = 1 + nO + nN atoms in total, and mcon constraints (half the number of bond ends, plus the independent angles). The number of constraints per atom is nc = mcon/nat. Each atom has three degrees of freedom. We assume f > 0 and nonzero denominators.
-/

open Real

namespace ConstraintCountingInTheSioSi

/-- The network has (9 − 2f)/3 atoms per silicon atom. -/
theorem atoms_per_silicon (f nN nO nat : ℝ) (hf : 0 < f) (enN : nN = 4 * f / 3) (enO : nO = 2 * (1 - f))
    (enat : nat = 1 + nO + nN) :
    nat = (9 - 2 * f) / 3 := by
  subst enat enO enN
  ring

/-- Counted from the anion ends, two at each oxygen and three at each nitrogen, there are four bonds per silicon atom. -/
theorem anion_bond_ends_per_silicon_eq_four (f nN nO : ℝ) (hf : 0 < f) (enN : nN = 4 * f / 3) (enO : nO = 2 * (1 - f)) :
    2 * nO + 3 * nN = 4 := by
  subst enO enN
  ring

/-- The atomic fraction of oxygen is 6(1 − f)/(9 − 2f). -/
theorem oxygen_atomic_fraction (f nO nN nat : ℝ) (hf : 0 < f) (hne : nat ≠ 0) (hne1 : 9 - 2 * f ≠ 0)
    (enO : nO = 2 * (1 - f)) (enN : nN = 4 * f / 3) (enat : nat = 1 + nO + nN) :
    nO / nat = 6 * (1 - f) / (9 - 2 * f) := by
  subst enat enN enO
  grind

/-- The atomic fraction of nitrogen is 4f/(9 − 2f). -/
theorem nitrogen_atomic_fraction (f nN nO nat : ℝ) (hf : 0 < f) (hne : nat ≠ 0) (hne1 : 9 - 2 * f ≠ 0)
    (enN : nN = 4 * f / 3) (enO : nO = 2 * (1 - f)) (enat : nat = 1 + nO + nN) :
    nN / nat = 4 * f / (9 - 2 * f) := by
  subst enat enO enN
  field_simp
  ring

/-- The mean coordination number, the number of bond ends per atom, is 24/(9 − 2f). -/
theorem mean_coordination_number (f nN nO nat : ℝ) (hf : 0 < f) (hne : nat ≠ 0) (hne1 : 9 - 2 * f ≠ 0)
    (enN : nN = 4 * f / 3) (enO : nO = 2 * (1 - f)) (enat : nat = 1 + nO + nN) :
    (4 + 2 * nO + 3 * nN) / nat = 24 / (9 - 2 * f) := by
  subst enat enO enN
  grind

/-- The bonds, five angles at each silicon and three angles at each nitrogen add up to 9 + 4f constraints per silicon atom. -/
theorem constraints_per_silicon (f nN nO mcon : ℝ) (hf : 0 < f) (enN : nN = 4 * f / 3) (enO : nO = 2 * (1 - f))
    (emcon : mcon = (4 + 2 * nO + 3 * nN) / 2 + (2 * 4 - 3) + (2 * 3 - 3) * nN) :
    mcon = 9 + 4 * f := by
  subst emcon enO enN
  ring

/-- The number of constraints per atom is 3(9 + 4f)/(9 − 2f). -/
theorem constraints_per_atom (f nN nO mcon nat nc : ℝ) (hf : 0 < f) (hne : nat ≠ 0) (hne1 : 9 - 2 * f ≠ 0)
    (enN : nN = 4 * f / 3) (enO : nO = 2 * (1 - f))
    (emcon : mcon = (4 + 2 * nO + 3 * nN) / 2 + (2 * 4 - 3) + (2 * 3 - 3) * nN)
    (enat : nat = 1 + nO + nN) (enc : nc = mcon / nat) :
    nc = 3 * (9 + 4 * f) / (9 - 2 * f) := by
  subst enc enat emcon enO enN
  grind

/-- The number of constraints per atom minus the three degrees of freedom is 18f/(9 − 2f). -/
theorem excess_constraints_per_atom (f nN nO mcon nat nc : ℝ) (hf : 0 < f) (hne : nat ≠ 0) (hne1 : 9 - 2 * f ≠ 0)
    (enN : nN = 4 * f / 3) (enO : nO = 2 * (1 - f))
    (emcon : mcon = (4 + 2 * nO + 3 * nN) / 2 + (2 * 4 - 3) + (2 * 3 - 3) * nN)
    (enat : nat = 1 + nO + nN) (enc : nc = mcon / nat) :
    nc - 3 = 18 * f / (9 - 2 * f) := by
  subst enc enat emcon enO enN
  grind

/-- The number of constraints per atom minus the three degrees of freedom is 9/2 times the atomic fraction of nitrogen. -/
theorem excess_constraints_eq_nine_halves_nitrogen_fraction (f nN nO nat mcon nc : ℝ) (hf : 0 < f) (hne : nat ≠ 0) (enN : nN = 4 * f / 3)
    (enO : nO = 2 * (1 - f)) (enat : nat = 1 + nO + nN)
    (emcon : mcon = (4 + 2 * nO + 3 * nN) / 2 + (2 * 4 - 3) + (2 * 3 - 3) * nN)
    (enc : nc = mcon / nat) :
    nc - 3 = 9 / 2 * nN / nat := by
  subst enc emcon enat enO enN
  grind

/-- The nitride component, with 7f/3 atoms per silicon atom of the network, holds the share 7f/(9 − 2f) of all atoms. -/
theorem nitride_share_of_atoms (f nN nO nat : ℝ) (hf : 0 < f) (hne : nat ≠ 0) (hne1 : 9 - 2 * f ≠ 0)
    (enN : nN = 4 * f / 3) (enO : nO = 2 * (1 - f)) (enat : nat = 1 + nO + nN) :
    7 * f / 3 / nat = 7 * f / (9 - 2 * f) := by
  subst enat enO enN
  field_simp
  ring

/-- The number of constraints per atom equals 3(1 − y) + (39/7)y, where y = 7f/(9 − 2f) is the nitride component's share of all atoms. -/
theorem constraints_per_atom_linear_in_nitride_share (f nN nO mcon nat nc : ℝ) (hf : 0 < f) (hne : nat ≠ 0) (hne1 : 9 - 2 * f ≠ 0)
    (enN : nN = 4 * f / 3) (enO : nO = 2 * (1 - f))
    (emcon : mcon = (4 + 2 * nO + 3 * nN) / 2 + (2 * 4 - 3) + (2 * 3 - 3) * nN)
    (enat : nat = 1 + nO + nN) (enc : nc = mcon / nat) :
    nc = 3 * (1 - 7 * f / (9 - 2 * f)) + 39 / 7 * 7 * f / (9 - 2 * f) := by
  subst enc enat emcon enO enN
  grind

/-- The number of constraints minus the number of degrees of freedom is 6f per silicon atom. -/
theorem excess_constraints_per_silicon (f nN nO mcon nat : ℝ) (hf : 0 < f) (enN : nN = 4 * f / 3) (enO : nO = 2 * (1 - f))
    (emcon : mcon = (4 + 2 * nO + 3 * nN) / 2 + (2 * 4 - 3) + (2 * 3 - 3) * nN)
    (enat : nat = 1 + nO + nN) :
    mcon - 3 * nat = 6 * f := by
  subst enat emcon enO enN
  ring

end ConstraintCountingInTheSioSi
